import Mathlib

/-!
# Electron density in Si-doped GaN compensated by triply charged gallium vacancies

Singly ionised Si donors (density N_D) in GaN are compensated by dilute, triply negative gallium vacancies (density v), in equilibrium at the growth temperature T. Conduction electrons (density n) obey Boltzmann statistics. Minimising the free energy under neutrality, N_D = n + 3v, gives v = An³, so N_D = n + 3An³. With the crossover density n* = (3A)^(−1/2), this becomes N_D/n* = n/n* + (n/n*)³.

In the free-energy theorem, kt is the thermal energy kT; either x is n and sC the conduction band's effective density of states, or x is v and sC the Ga site density. In the trial-value theorem, u is (N_D/n*)^(1/3). In the slope theorem, x is n/n*, and x²/(1 + x²) is the compensation ratio θ = 3v/N_D. In the doubling theorem, x is n and a is the mass-action coefficient A. Derivatives are with respect to x.
-/

open Real

namespace ElectronDensityInSiDopedGan

/-- For positive x, kt and sC, the derivative of the free energy density term kt·(x ln(x/sC) − x) with respect to the density x is kt·ln(x/sC). -/
theorem deriv_dilute_free_energy_term (x kt sC : ℝ) (hx : 0 < x) (hkt : 0 < kt) (hsC : 0 < sC) :
    deriv (fun x ↦ kt * (x * log (x / sC) - x)) x = kt * log (x / sC) := by
  have hder : HasDerivAt (fun x ↦ kt * (x * log (x / sC) - x)) _ x :=
    (((hasDerivAt_id' _).fun_mul (((hasDerivAt_id' _).div_const sC).log (by positivity))).fun_sub (hasDerivAt_id' _)).const_mul kt
  rw [hder.deriv]
  field_simp
  ring

/-- For u > 0, the trial value u − 1/(3u) for the reduced electron density n/n*, added to its own cube, gives u³ − 1/(27u³). -/
theorem reduced_doping_at_trial_value (u : ℝ) (hu : 0 < u) :
    (u - 1 / (3 * u)) ^ 3 + (u - 1 / (3 * u)) = u ^ 3 - 1 / (27 * u ^ 3) := by
  field_simp
  ring

/-- For reduced electron density x > 0 and reduced doping y = x + x³, the ratio y/(x·dy/dx), which is the logarithmic slope d ln n/d ln N_D, equals 1/(1 + 2θ) with θ = x²/(1 + x²). The denominator x·dy/dx is assumed nonzero. -/
theorem log_slope_in_terms_of_compensation_ratio (x : ℝ) (hx : 0 < x) (hne : x * deriv (fun x ↦ x + x ^ 3) x ≠ 0) :
    (x + x ^ 3) / (x * deriv (fun x ↦ x + x ^ 3) x) = 1 / (1 + 2 * x ^ 2 / (1 + x ^ 2)) := by
  have hder : HasDerivAt (fun x ↦ x + x ^ 3) _ x :=
    (hasDerivAt_id' _).fun_add ((hasDerivAt_id' _).fun_pow 3)
  rw [hder.deriv]
  field_simp
  ring

/-- At a fixed mass-action coefficient a, the doping 2x + 3a(2x)³ that corresponds to the electron density 2x equals 8N_D − 6x, where N_D = x + 3ax³ is the doping that corresponds to the electron density x. -/
theorem doping_for_doubling_electron_density (x a : ℝ) (hx : 0 < x) (ha : 0 < a) :
    2 * x + 3 * a * (2 * x) ^ 3 = 8 * (x + 3 * a * x ^ 3) - 6 * x := by
  ring

end ElectronDensityInSiDopedGan
